import Mathlib

/-!
# Capacitor mismatch error in a charge-averaging column

A column of n linear capacitors, each with capacitance C(1 + εᵢ), has u of them charged to the supply voltage V_DD and the other n − u at ground. Their top plates are then shorted together, conserving charge. The relative deviations εᵢ sum to a over the charged capacitors and to b over the uncharged ones. In counts of V_DD/n, the output is n(u + a)/(n + a + b), ideally u.

An initially discharged, mismatch-free line capacitance ll·n·C replaces n by n(1 + ll) in both the output and the count.

The output's derivatives with respect to a and b, at a = b = 0, are the first-order weights of each charged and each uncharged capacitor. For independent, zero-mean deviations with standard deviation s, the first-order error variance is s² times the sum of squared weights. The variables n, u and ll are positive reals.
-/

open Real

namespace CapacitorMismatchErrorInACharge

/-- The error in counts equals the weighted sum of deviations, with weight 1 − u/n for charged capacitors and −u/n for uncharged ones, divided by one plus the mean deviation (a + b)/n. -/
theorem output_error_eq_weighted_deviations (n u a b : ℝ) (hn : 0 < n) (hu : 0 < u) (hne : n + a + b ≠ 0)
    (hne1 : 1 + (a + b) / n ≠ 0) :
    n * (u + a) / (n + a + b) - u = ((1 - u / n) * a - u / n * b) / (1 + (a + b) / n) := by
  grind

/-- The weights 1 − u/n of the u charged capacitors and −u/n of the n − u uncharged capacitors add up to zero. -/
theorem weights_sum_to_zero (n u : ℝ) (hn : 0 < n) (hu : 0 < u) :
    u * (1 - u / n) - (n - u) * u / n = 0 := by
  field_simp
  ring

/-- Without a line load, the squared first-order weights of the u charged and n − u uncharged capacitors, taken as derivatives of the output at zero mismatch, add up to u(1 − u/n). -/
theorem sum_of_squared_weights (n u : ℝ) (hn : 0 < n) (hu : 0 < u) (hne : n + 0 + 0 ≠ 0) :
    u * (deriv (fun a ↦ n * (u + a) / (n + a + 0)) 0) ^ 2 + (n - u) * (deriv (fun b ↦ n * (u + 0) / (n + 0 + b)) 0) ^ 2 = u * (1 - u / n) := by
  have hder1 : HasDerivAt (fun a ↦ n * (u + a) / (n + a + 0)) _ 0 :=
    (((hasDerivAt_id' _).const_add u).const_mul n).fun_div (((hasDerivAt_id' _).const_add n).add_const 0) (by positivity)
  have hder2 : HasDerivAt (fun b ↦ n * (u + 0) / (n + 0 + b)) _ 0 :=
    (hasDerivAt_const _ (n * (u + 0))).fun_div ((hasDerivAt_id' _).const_add (n + 0)) (by positivity)
  rw [hder1.deriv, hder2.deriv]
  field_simp
  ring

/-- The variance factor u(1 − u/n) equals its half-scale value n/4 minus (u − n/2)²/n. -/
theorem variance_factor_as_parabola_about_half_scale (n u : ℝ) (hn : 0 < n) (hu : 0 < u) :
    u * (1 - u / n) = n / 4 - (u - n / 2) ^ 2 / n := by
  field_simp
  ring

/-- With a line capacitance ll·n·C and the output in counts of V_DD/(n(1 + ll)), the squared first-order weights of the n capacitors add up to u(1 − u/n) + θ²u²/n, where θ = ll/(1 + ll). -/
theorem sum_of_squared_weights_with_line_load (n u ll : ℝ) (hn : 0 < n) (hu : 0 < u) (hll : 0 < ll) (hne : n * (1 + ll) + 0 + 0 ≠ 0) :
    u * (deriv (fun a ↦ n * (1 + ll) * (u + a) / (n * (1 + ll) + a + 0)) 0) ^ 2 + (n - u) * (deriv (fun b ↦ n * (1 + ll) * (u + 0) / (n * (1 + ll) + 0 + b)) 0) ^ 2 = u * (1 - u / n) + (ll / (1 + ll)) ^ 2 * u ^ 2 / n := by
  have hder1 : HasDerivAt (fun a ↦ n * (1 + ll) * (u + a) / (n * (1 + ll) + a + 0)) _ 0 :=
    (((hasDerivAt_id' _).const_add u).const_mul (n * (1 + ll))).fun_div (((hasDerivAt_id' _).const_add (n * (1 + ll))).add_const 0) (by positivity)
  have hder2 : HasDerivAt (fun b ↦ n * (1 + ll) * (u + 0) / (n * (1 + ll) + 0 + b)) _ 0 :=
    (hasDerivAt_const _ (n * (1 + ll) * (u + 0))).fun_div ((hasDerivAt_id' _).const_add (n * (1 + ll) + 0)) (by positivity)
  rw [hder1.deriv, hder2.deriv]
  field_simp
  ring

end CapacitorMismatchErrorInACharge
